import Mathlib

/-!
# The Schwinger term: a single bond and the Dirac field

The Schwinger coefficient C measures the vacuum commutator of charge density and current (ħ = c = 1, charge ee, mass m).

One fermion on two sites a distance a apart, with H = −wσx + mσz, has levels ±En, excitation energy Gap = 2·En and Schwinger coefficient Cb = ee²·a·w²/En; rsq is the squared matrix element of one site's charge between the two levels.

In the continuum, the time-ordered current correlator T is a spectral integral over squared invariant mass s. For frequency q0 and momentum qk along direction k, with qsq = q0² − qk², a line of unit weight contributes q0·qk/(s − qsq) to T⁰ᵏ and (qk² + s)/(s − qsq) to Tᵏᵏ.

For the free Dirac field in 1+1 dimensions, C = ee²·√(1 − 4m²/s)/π, where s is now the spectral cutoff Λ². These expressions are taken as given.
-/

open Real

namespace TheSchwingerTermASingleBond

/-- For a single bond with positive w, m, a and ee, the product of 2a, the gap and the squared charge matrix element ee²·w²/(4·En²) equals the Schwinger coefficient ee²·a·w²/En. -/
theorem bond_schwinger_coefficient_from_charge_matrix_element (w m a ee En Cb Gap rsq : ℝ) (hw : 0 < w) (hm : 0 < m) (ha : 0 < a) (hee : 0 < ee)
    (eEn : En = √(w ^ 2 + m ^ 2)) (eCb : Cb = ee ^ 2 * a * w ^ 2 / En) (eGap : Gap = 2 * En)
    (ersq : rsq = ee ^ 2 * w ^ 2 / (4 * En ^ 2)) :
    2 * a * Gap * rsq = Cb := by
  subst ersq eGap eCb eEn
  field_simp
  ring

/-- For positive q0, qk and s, and away from the pole s = qsq, the contribution of a spectral line of unit weight to the divergence q0·T⁰ᵏ − qk·Tᵏᵏ equals −qk. -/
theorem spectral_line_t_product_divergence_eq_neg_momentum (q0 qk s qsq : ℝ) (hq0 : 0 < q0) (hqk : 0 < qk) (hs : 0 < s) (hne : s - qsq ≠ 0)
    (eqsq : qsq = q0 ^ 2 - qk ^ 2) :
    q0 * q0 * qk / (s - qsq) - qk * (qk ^ 2 + s) / (s - qsq) = -qk := by
  subst eqsq
  field_simp
  ring

/-- At mass zero, the expression for the Schwinger coefficient of the Dirac field in 1+1 dimensions equals ee²/π for every positive spectral cutoff s. -/
theorem massless_dirac_1d_coefficient_eq_charge_sq_div_pi (ee s : ℝ) (hee : 0 < ee) (hs : 0 < s) :
    ee ^ 2 * √(1 - 4 * 0 ^ 2 / s) / π = ee ^ 2 / π := by
  norm_num

end TheSchwingerTermASingleBond
